import Mathlib

/-!
# Nitrogen acceptors and hydrogen in ZnO: densities from derivatives

ZnO is in equilibrium with reservoirs of nitrogen, oxygen and hydrogen. An oxygen site is undisturbed, holds an acceptor A⁻ (nitrogen), has a proton H⁺ beside it, or holds the neutral complex AH. Relative to the undisturbed site, A⁻ has the weight zA, H⁺ the weight zH (summed over its equivalent positions) and AH the weight zA·zH·exp b, where b is the binding free energy divided by k_BT, positive for attraction.

For dilute defects and non-degenerate holes of density p, x = [A⁻]p, y = [H⁺]/p and k = [AH]/([A⁻][H⁺]) are constants at fixed temperature and chemical potentials. Charge balance is [A⁻] = [H⁺] + p. The grand potential per volume, divided by −k_BT, is then 2√(x(1 + y)) + kxy.
-/

open Real

namespace NitrogenAcceptorsAndHydrogenInZno

/-- For the logarithm of the sum over the four site states, zA times the derivative with respect to zA equals the combined weight of A⁻ and AH divided by that sum. This is the probability that the site holds nitrogen, isolated or in a complex. -/
theorem acceptor_weight_mul_deriv_log_site_sum (zA zH b : ℝ) (hzA : 0 < zA) (hzH : 0 < zH) (hb : 0 < b) :
    zA * deriv (fun zA ↦ log (1 + zA + zH + zA * zH * exp b)) zA = (zA + zA * zH * exp b) / (1 + zA + zH + zA * zH * exp b) := by
  have hder : HasDerivAt (fun zA ↦ log (1 + zA + zH + zA * zH * exp b)) _ zA :=
    ((((hasDerivAt_id' _).const_add 1).add_const zH).fun_add (((hasDerivAt_id' _).mul_const zH).mul_const (exp b))).log (by positivity)
  rw [hder.deriv]
  ring

/-- For the grand potential per volume divided by −k_BT, x times the derivative with respect to x at fixed y and k equals √(x(1 + y)) + kxy. This is the total nitrogen density, the sum of isolated acceptors and complexes. -/
theorem total_nitrogen_density_from_grand_potential (x y k : ℝ) (hx : 0 < x) (hy : 0 < y) (hk : 0 < k) :
    x * deriv (fun x ↦ 2 * √(x * (1 + y)) + k * x * y) x = √(x * (1 + y)) + k * x * y := by
  have hder : HasDerivAt (fun x ↦ 2 * √(x * (1 + y)) + k * x * y) _ x :=
    ((((hasDerivAt_id' _).mul_const (1 + y)).sqrt (by positivity)).const_mul 2).fun_add (((hasDerivAt_id' _).const_mul k).mul_const y)
  rw [hder.deriv]
  grind

end NitrogenAcceptorsAndHydrogenInZno
